import Mathlib

/-!
# Interface trap density detected by the high-low capacitance method

A metal-oxide-semiconductor capacitor on n-type 4H-SiC is measured at a high angular frequency ω and in the limit of zero frequency. Interface states of constant density and capture coefficient exchange electrons with the conduction band alone, and the oxide capacitance is removed from the complex admittance. The method then detects the fraction vis = 1 − arctan(x)/x of the trap density. Here x = ωτ, with τ the inverse of capture coefficient times surface electron density, and slope is the logarithmic slope of vis in x.

In the second theorem t is the absolute temperature. The capture coefficient times the conduction-band density of states is a rate ν₀ proportional to t², and a = x₀ν₀/(ωt²) is constant, where x₀ is the value of x at which half the density is detected. The depth of this point below the conduction band edge, divided by Boltzmann's constant, is t·log(a·t²).
-/

open Real

namespace InterfaceTrapDensityDetectedByThe

/-- The logarithmic slope of the detected fraction 1 − arctan(x)/x with respect to x = ωτ is (arctan(x)/x − 1/(1 + x²)) / (1 − arctan(x)/x). -/
theorem log_slope_of_detected_fraction (x slope vis : ℝ) (hx : 0 < x) (hne : 1 - arctan x / x ≠ 0) (hne1 : vis ≠ 0)
    (eslope : slope = (arctan x / x - 1 / (1 + x ^ 2)) / (1 - arctan x / x))
    (evis : vis = 1 - arctan x / x) :
    x * deriv (fun x ↦ 1 - arctan x / x) x / vis = slope := by
  subst evis eslope
  have hder : HasDerivAt (fun x ↦ 1 - arctan x / x) _ x :=
    ((hasDerivAt_id' _).arctan.fun_div (hasDerivAt_id' _) (by positivity)).const_sub 1
  rw [hder.deriv]
  field_simp
  ring

/-- The derivative of the half-detection depth, divided by Boltzmann's constant, with respect to temperature is log(a·t²) + 2. -/
theorem temperature_derivative_of_half_detection_depth (a t : ℝ) (ha : 0 < a) (ht : 0 < t) :
    deriv (fun t ↦ t * log (a * t ^ 2)) t = log (a * t ^ 2) + 2 := by
  have hder : HasDerivAt (fun t ↦ t * log (a * t ^ 2)) _ t :=
    (hasDerivAt_id' _).fun_mul ((((hasDerivAt_id' _).fun_pow 2).const_mul a).log (by positivity))
  rw [hder.deriv]
  field_simp
  ring

end InterfaceTrapDensityDetectedByThe
